import Mathlib

/-!
# The exchange-correlation hole sum at fractional electron number

An ensemble mixes Ms and Ms+1 electrons with weights 1−ws and ws, sector densities nA and nB, and total density nmix. A K-electron pair density integrates to K−1 times the density. Srule is the exchange-correlation hole sum at fixed coupling. Wf is the zero-temperature weight of Ms+1 electrons, gr the ground-state degeneracy ratio (Ms over Ms+1), and x = β(μ−μ₀), with chemical potential μ and μ₀ the sectors' ground-energy difference.

Where zf occurs, nA and nB are instead squared orbitals: the first doubly filled, the second holding 0, 1 or 2 noninteracting electrons with weights 1:2zf:zf²; nfree is their density.

For lithium, f1, f2 are the 1s, 2s orbitals at the reference point, g1, g2 at another point; Ptwo, Pthree are the 1s², 1s²2s pair densities. The model potential at radius r is −Zs·es/(exp(es·r)−1), with nuclear charge Zs and screening constant es.
-/

open Real

namespace TheExchangeCorrelationHoleSumAt

/-- The integrated pair density of the two-sector ensemble, divided by the total density, minus the mean electron number Ms + ws, equals −1 + ws(1−ws)(nB−nA)/nmix, which does not contain Ms. -/
theorem hole_sum_from_pair_counting (ws Ms nA nB nmix Srule : ℝ) (hws : 0 < ws) (hnA : 0 < nA) (hnB : 0 < nB)
    (hne : nmix ≠ 0) (enmix : nmix = (1 - ws) * nA + ws * nB)
    (eSrule : Srule = (-1) + ws * (1 - ws) * (nB - nA) / nmix) :
    ((1 - ws) * (Ms - 1) * nA + ws * Ms * nB) / nmix - (Ms + ws) = Srule := by
  subst eSrule enmix
  field_simp
  ring

/-- The hole sum equals −1 + p − ws, where p = ws·nB/nmix is the probability of Ms+1 electrons given that an electron is found at the reference point. -/
theorem hole_sum_from_conditional_probability (ws nA nB nmix Srule : ℝ) (hws : 0 < ws) (hnA : 0 < nA) (hnB : 0 < nB) (hne : nmix ≠ 0)
    (enmix : nmix = (1 - ws) * nA + ws * nB)
    (eSrule : Srule = (-1) + ws * (1 - ws) * (nB - nA) / nmix) :
    (-1) + ws * nB / nmix - ws = Srule := by
  subst eSrule enmix
  field_simp
  ring

/-- The sector weight Wf = 1/(1 + gr·exp(−x)) has the derivative Wf(1−Wf) with respect to x. -/
theorem sector_weight_derivative (gr x Wf : ℝ) (hgr : 0 < gr) (eWf : Wf = 1 / (1 + gr * exp (-x))) :
    deriv (fun x ↦ 1 / (1 + gr * exp (-x))) x = Wf * (1 - Wf) := by
  subst eWf
  have hder : HasDerivAt (fun x ↦ 1 / (1 + gr * exp (-x))) _ x :=
    (hasDerivAt_const _ 1).fun_div (((hasDerivAt_id' _).fun_neg.exp.const_mul gr).const_add 1) (by positivity)
  rw [hder.deriv]
  field_simp
  ring

/-- The variance of the electron number in the mixture of Ms and Ms+1 electrons is ws(1−ws). -/
theorem electron_number_variance (ws Ms : ℝ) (hws : 0 < ws) :
    (1 - ws) * Ms ^ 2 + ws * (Ms + 1) ^ 2 - (Ms + ws) ^ 2 = ws * (1 - ws) := by
  ring

/-- For a filled orbital plus a second orbital holding 0, 1 or 2 electrons with weights 1:2zf:zf², the choice zf = ws/(2−ws) gives the density 2nA + ws·nB. -/
theorem noninteracting_ensemble_density (ws nA nB zf nfree : ℝ) (hws : 0 < ws) (hnA : 0 < nA) (hnB : 0 < nB) (hne : 2 - ws ≠ 0)
    (hne1 : (1 + zf) ^ 2 ≠ 0) (ezf : zf = ws / (2 - ws))
    (enfree : nfree = (2 * nA + 2 * zf * (2 * nA + nB) + zf ^ 2 * (2 * nA + 2 * nB)) / (1 + zf) ^ 2) :
    nfree = 2 * nA + ws * nB := by
  subst enfree ezf
  field_simp
  ring

/-- For the noninteracting mixture of two, three and four electrons with zf = ws/(2−ws), the integrated pair density divided by the density, minus the mean electron number 2 + ws, equals −1 + ws(1−ws/2)·nB/(2nA + ws·nB). -/
theorem noninteracting_ensemble_hole_sum (ws nA nB zf nfree : ℝ) (hws : 0 < ws) (hnA : 0 < nA) (hnB : 0 < nB) (hne : 2 - ws ≠ 0)
    (hne1 : (1 + zf) ^ 2 ≠ 0) (hne2 : (1 + zf) ^ 2 * nfree ≠ 0) (ezf : zf = ws / (2 - ws))
    (enfree : nfree = (2 * nA + 2 * zf * (2 * nA + nB) + zf ^ 2 * (2 * nA + 2 * nB)) / (1 + zf) ^ 2) :
    (2 * nA + 4 * zf * (2 * nA + nB) + 3 * zf ^ 2 * (2 * nA + 2 * nB)) / ((1 + zf) ^ 2 * nfree) - (2 + ws) = (-1) + ws * (1 - ws / 2) * nB / (2 * nA + ws * nB) := by
  subst enfree ezf
  grind

/-- Where the density of the (Ms+1)-electron sector is zero, the two-sector hole sum equals −1 − ws. -/
theorem hole_sum_where_upper_sector_density_vanishes (ws nA : ℝ) (hws : 0 < ws) (hnA : 0 < nA) (hne : (1 - ws) * nA + ws * 0 ≠ 0) :
    (-1) + ws * (1 - ws) * (0 - nA) / ((1 - ws) * nA + ws * 0) = (-1) - ws := by
  field_simp
  ring

/-- Where the density of the Ms-electron sector is zero, as for a system with less than one electron, the two-sector hole sum equals −ws. -/
theorem hole_sum_where_lower_sector_density_vanishes (ws nB : ℝ) (hws : 0 < ws) (hnB : 0 < nB) (hne : (1 - ws) * 0 + ws * nB ≠ 0) :
    (-1) + ws * (1 - ws) * (nB - 0) / ((1 - ws) * 0 + ws * nB) = -ws := by
  field_simp
  ring

/-- The pair density of the 1s²2s determinant equals the product of its densities at the two points minus the exchange terms (f1·g1 + f2·g2)² and (f1·g1)², one for each spin. -/
theorem three_electron_pair_density_as_product_minus_exchange (f1 f2 g1 g2 Ptwo Pthree : ℝ) (ePtwo : Ptwo = 2 * f1 ^ 2 * g1 ^ 2)
    (ePthree : Pthree = Ptwo + 2 * f1 ^ 2 * g2 ^ 2 + 2 * f2 ^ 2 * g1 ^ 2 - 2 * f1 * f2 * g1 * g2) :
    Pthree = (2 * f1 ^ 2 + f2 ^ 2) * (2 * g1 ^ 2 + g2 ^ 2) - (f1 * g1 + f2 * g2) ^ 2 - (f1 * g1) ^ 2 := by
  subst ePthree ePtwo
  ring

/-- The pair density of the mixture of 1s² and 1s²2s, minus the product of its densities at the two points, equals −[(f1·g1 + ws·f2·g2)² + (f1·g1)²]. This difference is the exchange hole times the density at the reference point. -/
theorem lithium_ensemble_exchange_hole (ws f1 f2 g1 g2 Ptwo Pthree : ℝ) (hws : 0 < ws) (ePtwo : Ptwo = 2 * f1 ^ 2 * g1 ^ 2)
    (ePthree : Pthree = Ptwo + 2 * f1 ^ 2 * g2 ^ 2 + 2 * f2 ^ 2 * g1 ^ 2 - 2 * f1 * f2 * g1 * g2) :
    (1 - ws) * Ptwo + ws * Pthree - (2 * f1 ^ 2 + ws * f2 ^ 2) * (2 * g1 ^ 2 + ws * g2 ^ 2) = -((f1 * g1 + ws * f2 * g2) ^ 2 + (f1 * g1) ^ 2) := by
  subst ePthree ePtwo
  ring

/-- Up to a constant factor, the ratio of the model's 2s and 1s orbitals is exp((Zs+es)r/2)·(1 − b·exp(−es·r)), with b = (Zs+es)/(Zs−es). The derivative of this expression with respect to r is ((Zs+es)/2)·exp((Zs+es)r/2)·(1 − exp(−es·r)). -/
theorem orbital_ratio_radial_derivative (r Zs es : ℝ) (hr : 0 < r) (hZs : 0 < Zs) (hes : 0 < es) (hne : Zs - es ≠ 0) :
    deriv (fun r ↦ exp ((Zs + es) / 2 * r) * (1 - (Zs + es) / (Zs - es) * exp ((-es) * r))) r = (Zs + es) / 2 * exp ((Zs + es) / 2 * r) * (1 - exp ((-es) * r)) := by
  have hder : HasDerivAt (fun r ↦ exp ((Zs + es) / 2 * r) * (1 - (Zs + es) / (Zs - es) * exp ((-es) * r))) _ r :=
    ((hasDerivAt_id' _).const_mul ((Zs + es) / 2)).exp.fun_mul ((((hasDerivAt_id' _).const_mul (-es)).exp.const_mul ((Zs + es) / (Zs - es))).const_sub 1)
  rw [hder.deriv]
  field_simp
  ring

end TheExchangeCorrelationHoleSumAt
